import Mathlib

/-!
# Two-beam contrast of an attenuated phase-shift mask with unequal lines and spaces

A thin grating mask has clear spaces of amplitude transmission 1 and lines of amplitude transmission −t, with 0 < t < 1. Under dipole illumination, an aberration-free pupil passes only the zeroth and first diffraction orders, equally. Their real amplitudes A and B are taken positive, so the image intensity ranges from (A − B)² to (A + B)². Contrast is (maximum − minimum)/(maximum + minimum).

The clear fraction of a period is 1/2 + dd, so dd is the widening of each clear space divided by the fixed pitch. The symbol r is the ratio A/B for equal lines and spaces, r = π(1 − t)/(2(1 + t)). The mask's Fourier coefficients give the ratio at general dd as ρ = (r + π·dd)/cos(π·dd), which is taken as a premise. In terms of ρ the contrast is 2ρ/(1 + ρ²).
-/

open Real

namespace TwoBeamContrastOfAnAttenuated

/-- For positive order amplitudes A and B, the contrast formed from the maximum intensity (A + B)² and the minimum intensity (A − B)² equals 2AB/(A² + B²). -/
theorem two_beam_contrast_from_amplitudes (A B : ℝ) (hA : 0 < A) (hB : 0 < B) (hne : (A + B) ^ 2 + (A - B) ^ 2 ≠ 0) :
    ((A + B) ^ 2 - (A - B) ^ 2) / ((A + B) ^ 2 + (A - B) ^ 2) = 2 * A * B / (A ^ 2 + B ^ 2) := by
  field_simp
  ring

/-- With the amplitude ratio ρ = (r + π·dd)/cos(π·dd) and r > 0, the derivative of the contrast 2ρ/(1 + ρ²) with respect to the fractional widening dd, taken at dd = 0, is 2π(1 − r²)/(1 + r²)². -/
theorem contrast_derivative_at_equal_lines_and_spaces (r : ℝ) (hr : 0 < r) (hne : 1 + ((r + π * 0) / cos (π * 0)) ^ 2 ≠ 0)
    (hne1 : cos (π * 0) ≠ 0) :
    deriv (fun dd ↦ 2 * ((r + π * dd) / cos (π * dd)) / (1 + ((r + π * dd) / cos (π * dd)) ^ 2)) 0 = 2 * π * (1 - r ^ 2) / (1 + r ^ 2) ^ 2 := by
  have hder : HasDerivAt (fun dd ↦ 2 * ((r + π * dd) / cos (π * dd)) / (1 + ((r + π * dd) / cos (π * dd)) ^ 2)) _ 0 :=
    (((((hasDerivAt_id' _).const_mul π).const_add r).fun_div ((hasDerivAt_id' _).const_mul π).cos (by positivity)).const_mul 2).fun_div ((((((hasDerivAt_id' _).const_mul π).const_add r).fun_div ((hasDerivAt_id' _).const_mul π).cos (by positivity)).fun_pow 2).const_add 1) (by positivity)
  rw [hder.deriv]
  simp
  ring

end TwoBeamContrastOfAnAttenuated
